import Mathlib

/-!
# Electron diffusion in the neutral substrate of a reverse-biased photodiode

A reverse-biased photodiode in the dark has a uniform p-type substrate, treated in one dimension and in steady state. Its neutral region extends from the depletion edge at xx = 0 to the back surface at xx = dd. The electron density is zero at the depletion edge, and electrons recombine at the back surface with velocity S.

The function of xx in the theorems is the excess electron density, that is, the electron density minus its equilibrium value nn. LL is the electron diffusion length, DD the electron diffusion coefficient, and sv = S·LL/DD the dimensionless recombination velocity. The thickness factor F is the diffusion current divided by its value for a very thick substrate. It is written as a function of y = exp(−2·dd/LL), with rr = (sv − 1)/(sv + 1).
-/

open Real

namespace ElectronDiffusionInTheNeutralSubstrate

/-- At the depletion edge, the excess electron density equals minus the equilibrium electron density. -/
theorem excess_density_at_depletion_edge (sv nn dd LL : ℝ) (hsv : 0 < sv) (hnn : 0 < nn) (hdd : 0 < dd) (hLL : 0 < LL) :
    (-nn) * (cosh ((dd - 0) / LL) + sv * sinh ((dd - 0) / LL)) / (cosh (dd / LL) + sv * sinh (dd / LL)) = -nn := by
  field_simp
  ring

/-- The excess-density profile satisfies the boundary condition at the back surface: the electron diffusion flux there equals the recombination velocity times the excess density. -/
theorem back_surface_recombination_condition (sv nn dd LL DD : ℝ) (hsv : 0 < sv) (hnn : 0 < nn) (hdd : 0 < dd) (hLL : 0 < LL)
    (hDD : 0 < DD) :
    (-DD) * deriv (fun xx ↦ (-nn) * (cosh ((dd - xx) / LL) + sv * sinh ((dd - xx) / LL)) / (cosh (dd / LL) + sv * sinh (dd / LL))) dd = sv * DD / LL * ((-nn) * (cosh ((dd - dd) / LL) + sv * sinh ((dd - dd) / LL)) / (cosh (dd / LL) + sv * sinh (dd / LL))) := by
  have hder : HasDerivAt (fun xx ↦ (-nn) * (cosh ((dd - xx) / LL) + sv * sinh ((dd - xx) / LL)) / (cosh (dd / LL) + sv * sinh (dd / LL))) _ dd :=
    (((((hasDerivAt_id' _).const_sub dd).div_const LL).cosh.fun_add ((((hasDerivAt_id' _).const_sub dd).div_const LL).sinh.const_mul sv)).const_mul (-nn)).div_const (cosh (dd / LL) + sv * sinh (dd / LL))
  rw [hder.deriv]
  simp
  ring

/-- The slope of the excess electron density at the depletion edge is nn/LL times the thickness factor F = (sv + tanh(dd/LL)) / (1 + sv·tanh(dd/LL)). -/
theorem excess_density_slope_at_depletion_edge (sv nn dd LL : ℝ) (hsv : 0 < sv) (hnn : 0 < nn) (hdd : 0 < dd) (hLL : 0 < LL) :
    deriv (fun xx ↦ (-nn) * (cosh ((dd - xx) / LL) + sv * sinh ((dd - xx) / LL)) / (cosh (dd / LL) + sv * sinh (dd / LL))) 0 = nn / LL * (sv + tanh (dd / LL)) / (1 + sv * tanh (dd / LL)) := by
  have hder : HasDerivAt (fun xx ↦ (-nn) * (cosh ((dd - xx) / LL) + sv * sinh ((dd - xx) / LL)) / (cosh (dd / LL) + sv * sinh (dd / LL))) _ 0 :=
    (((((hasDerivAt_id' _).const_sub dd).div_const LL).cosh.fun_add ((((hasDerivAt_id' _).const_sub dd).div_const LL).sinh.const_mul sv)).const_mul (-nn)).div_const (cosh (dd / LL) + sv * sinh (dd / LL))
  rw [hder.deriv]
  simp only [Real.sinh_eq, Real.cosh_eq, Real.tanh_eq_sinh_div_cosh]
  field_simp
  ring

/-- The derivative of the thickness factor F = (1 + rr·y)/(1 − rr·y) with respect to y, taken at y = 0, is 2·rr. -/
theorem thickness_factor_deriv_at_zero (sv rr : ℝ) (hsv : 0 < sv) (hne : 1 - (sv - 1) / (sv + 1) * 0 ≠ 0)
    (err : rr = (sv - 1) / (sv + 1)) :
    deriv (fun y ↦ (1 + (sv - 1) / (sv + 1) * y) / (1 - (sv - 1) / (sv + 1) * y)) 0 = 2 * rr := by
  subst err
  have hder : HasDerivAt (fun y ↦ (1 + (sv - 1) / (sv + 1) * y) / (1 - (sv - 1) / (sv + 1) * y)) _ 0 :=
    (((hasDerivAt_id' _).const_mul ((sv - 1) / (sv + 1))).const_add 1).fun_div (((hasDerivAt_id' _).const_mul ((sv - 1) / (sv + 1))).const_sub 1) (by positivity)
  rw [hder.deriv]
  ring

end ElectronDiffusionInTheNeutralSubstrate
